import Mathlib

/-!
# Butler–Volmer kinetics: slope at zero overpotential, ratio of Tafel to linear law, and derivatives in α/n

An electrode reaction transferring n electrons, such as Pb²⁺ + 2e⁻ ⇌ Pb, follows the Butler–Volmer law at fixed surface concentrations and without ohmic drop. The anodic and cathodic transfer coefficients are positive and add up to n. The variable x is nF|η|/(RT), with overpotential η, Faraday constant F, gas constant R and absolute temperature T. The symbol b is α/n, where α is the transfer coefficient of the forward partial current (cathodic for deposition, anodic for dissolution), so that physically 0 < b < 1. The magnitude of the net current density divided by the exchange current density is then exp(b·x) − exp(−(1 − b)·x), called the reduced current here. The Tafel law replaces it by exp(b·x), the linear law by x.
-/

open Real

namespace ButlerVolmerKineticsSlopeAtZero

/-- At x = 0 the derivative of the reduced current with respect to x is 1, for every b > 0. -/
theorem deriv_reduced_current_at_zero_overpotential (b : ℝ) (hb : 0 < b) :
    deriv (fun x ↦ exp (b * x) - exp ((-(1 - b)) * x)) 0 = 1 := by
  have hder : HasDerivAt (fun x ↦ exp (b * x) - exp ((-(1 - b)) * x)) _ 0 :=
    ((hasDerivAt_id' _).const_mul b).exp.fun_sub ((hasDerivAt_id' _).const_mul (-(1 - b))).exp
  rw [hder.deriv]
  norm_num

/-- The ratio of the Tafel law to the linear law, exp(b·x)/x, has zero derivative with respect to x at x = 1/b. -/
theorem deriv_tafel_linear_ratio_eq_zero (b : ℝ) (hb : 0 < b) :
    deriv (fun x ↦ exp (b * x) / x) (1 / b) = 0 := by
  have hder : HasDerivAt (fun x ↦ exp (b * x) / x) _ (1 / b) :=
    ((hasDerivAt_id' _).const_mul b).exp.fun_div (hasDerivAt_id' _) (by positivity)
  rw [hder.deriv]
  field_simp
  ring

/-- At x = 1/b the ratio of the Tafel law to the linear law equals b·e, where e is Euler's number. -/
theorem tafel_linear_ratio_at_inv_b (b : ℝ) (hb : 0 < b) :
    exp (b * (1 / b)) / (1 / b) = b * exp 1 := by
  field_simp

/-- At fixed x > 0, the derivative of the reduced current with respect to b at b = 0 is x·(1 − exp(−x)). -/
theorem deriv_reduced_current_in_b_at_zero (x : ℝ) (hx : 0 < x) :
    deriv (fun b ↦ exp (b * x) - exp ((-(1 - b)) * x)) 0 = x * (1 - exp (-x)) := by
  have hder : HasDerivAt (fun b ↦ exp (b * x) - exp ((-(1 - b)) * x)) _ 0 :=
    ((hasDerivAt_id' _).mul_const x).exp.fun_sub (((hasDerivAt_id' _).const_sub 1).fun_neg.mul_const x).exp
  rw [hder.deriv]
  simp
  ring

/-- At fixed x > 0, the derivative of the reduced current with respect to b at b = 1 is x·(exp(x) − 1). -/
theorem deriv_reduced_current_in_b_at_one (x : ℝ) (hx : 0 < x) :
    deriv (fun b ↦ exp (b * x) - exp ((-(1 - b)) * x)) 1 = x * (exp x - 1) := by
  have hder : HasDerivAt (fun b ↦ exp (b * x) - exp ((-(1 - b)) * x)) _ 1 :=
    ((hasDerivAt_id' _).mul_const x).exp.fun_sub (((hasDerivAt_id' _).const_sub 1).fun_neg.mul_const x).exp
  rw [hder.deriv]
  simp
  ring

end ButlerVolmerKineticsSlopeAtZero
